import Mathlib

/-!
# Potential in a thin-film transistor with a sheet charge at the back of the film

A thin-film transistor has a uniform semiconductor film of thickness ds and absolute permittivity es; xs is the depth from the gate-side surface. Its space charge lies in deep states of constant density g per volume and energy, free carriers being neglected, so the potential, measured from the neutral film, obeys ψ″ = ψ/Ls², with screening length Ls = √(es/(q²g)) and elementary charge q. The front surface potential is ps. A fixed sheet charge Qs per area lies at xs = ds; with no field behind it, Gauss's law requires es·ψ′(ds) = Qs. prof is the potential at xs, dprof its change on adding the sheet at fixed ps, and us = ds/Ls. In two variants, rs is a uniform fixed charge per volume added to the film, and Cbs the capacitance per area between the back surface and a fixed-potential back electrode.
-/

open Real

namespace PotentialInAThinFilmTransistor

/-- The potential profile ψ(xs) = ps·cosh((ds − xs)/Ls)/cosh(ds/Ls) + Qs·Ls·sinh(xs/Ls)/(es·cosh(ds/Ls)) takes the value ps at the front surface, xs = 0. -/
theorem potential_at_front_eq_surface_potential (ds Ls es ps Qs : ℝ) (hds : 0 < ds) (hLs : 0 < Ls) (hes : 0 < es) :
    ps * cosh ((ds - 0) / Ls) / cosh (ds / Ls) + Qs * Ls * sinh (0 / Ls) / (es * cosh (ds / Ls)) = ps := by
  simp only [Real.sinh_eq, Real.cosh_eq, Real.tanh_eq_sinh_div_cosh]
  field_simp
  ring

/-- For the same profile, es times the derivative with respect to depth at the back surface, xs = ds, equals the sheet charge Qs. -/
theorem potential_satisfies_back_gauss_condition (ds Ls es ps Qs : ℝ) (hds : 0 < ds) (hLs : 0 < Ls) (hes : 0 < es) :
    es * deriv (fun xs ↦ ps * cosh ((ds - xs) / Ls) / cosh (ds / Ls) + Qs * Ls * sinh (xs / Ls) / (es * cosh (ds / Ls))) ds = Qs := by
  have hder : HasDerivAt (fun xs ↦ ps * cosh ((ds - xs) / Ls) / cosh (ds / Ls) + Qs * Ls * sinh (xs / Ls) / (es * cosh (ds / Ls))) _ ds :=
    (((((hasDerivAt_id' _).const_sub ds).div_const Ls).cosh.const_mul ps).div_const (cosh (ds / Ls))).fun_add ((((hasDerivAt_id' _).div_const Ls).sinh.const_mul (Qs * Ls)).div_const (es * cosh (ds / Ls)))
  rw [hder.deriv]
  simp only [Real.sinh_eq, Real.cosh_eq, Real.tanh_eq_sinh_div_cosh]
  field_simp
  ring

/-- At the same front surface potential, the profiles with and without the back sheet differ at depth xs by Qs·Ls·sinh(xs/Ls)/(es·cosh(ds/Ls)). -/
theorem potential_change_from_back_sheet (xs ds Ls es ps Qs dprof prof : ℝ) (hxs : 0 < xs) (hds : 0 < ds) (hLs : 0 < Ls)
    (hes : 0 < es) (edprof : dprof = Qs * Ls * sinh (xs / Ls) / (es * cosh (ds / Ls)))
    (eprof : prof = ps * cosh ((ds - xs) / Ls) / cosh (ds / Ls) + Qs * Ls * sinh (xs / Ls) / (es * cosh (ds / Ls))) :
    prof - (ps * cosh ((ds - xs) / Ls) / cosh (ds / Ls) + 0 * Ls * sinh (xs / Ls) / (es * cosh (ds / Ls))) = dprof := by
  subst eprof edprof
  ring

/-- When the term rs·Ls²·(1 − cosh((ds − xs)/Ls)/cosh(ds/Ls))/es for a uniform fixed charge in the film is added to the potential change caused by the sheet, es times the slope of the sum at the back surface still equals Qs. -/
theorem potential_change_with_uniform_charge_satisfies_back_gauss_condition (ds Ls es Qs rs : ℝ) (hds : 0 < ds) (hLs : 0 < Ls) (hes : 0 < es) :
    es * deriv (fun xs ↦ Qs * Ls * sinh (xs / Ls) / (es * cosh (ds / Ls)) + rs * Ls ^ 2 * (1 - cosh ((ds - xs) / Ls) / cosh (ds / Ls)) / es) ds = Qs := by
  have hder : HasDerivAt (fun xs ↦ Qs * Ls * sinh (xs / Ls) / (es * cosh (ds / Ls)) + rs * Ls ^ 2 * (1 - cosh ((ds - xs) / Ls) / cosh (ds / Ls)) / es) _ ds :=
    ((((hasDerivAt_id' _).div_const Ls).sinh.const_mul (Qs * Ls)).div_const (es * cosh (ds / Ls))).fun_add (((((((hasDerivAt_id' _).const_sub ds).div_const Ls).cosh.div_const (cosh (ds / Ls))).const_sub 1).const_mul (rs * Ls ^ 2)).div_const es)
  rw [hder.deriv]
  simp only [Real.sinh_eq, Real.cosh_eq, Real.tanh_eq_sinh_div_cosh]
  field_simp
  ring

/-- For us > 0, the expression 1 − 1/cosh(us), which is the fraction of the sheet's countercharge held in the deep states at fixed front surface potential, has the derivative tanh(us)/cosh(us) with respect to us. -/
theorem deriv_deep_state_countercharge_fraction (us : ℝ) (hus : 0 < us) :
    deriv (fun us ↦ 1 - 1 / cosh us) us = tanh us / cosh us := by
  have hder : HasDerivAt (fun us ↦ 1 - 1 / cosh us) _ us :=
    ((hasDerivAt_const _ 1).fun_div (hasDerivAt_id' _).cosh (by positivity)).const_sub 1
  rw [hder.deriv]
  simp only [Real.sinh_eq, Real.cosh_eq, Real.tanh_eq_sinh_div_cosh]
  field_simp
  ring

/-- The potential change δψ(xs) = Qs·sinh(xs/Ls)/(es·cosh(ds/Ls)/Ls + Cbs·sinh(ds/Ls)) satisfies the boundary condition for a back electrode, es·δψ′(ds) + Cbs·δψ(ds) = Qs. -/
theorem potential_change_satisfies_back_electrode_condition (ds Ls es Cbs Qs : ℝ) (hds : 0 < ds) (hLs : 0 < Ls) (hes : 0 < es) (hCbs : 0 < Cbs) :
    es * deriv (fun xs ↦ Qs * sinh (xs / Ls) / (es * cosh (ds / Ls) / Ls + Cbs * sinh (ds / Ls))) ds + Cbs * (Qs * sinh (ds / Ls) / (es * cosh (ds / Ls) / Ls + Cbs * sinh (ds / Ls))) = Qs := by
  have hder : HasDerivAt (fun xs ↦ Qs * sinh (xs / Ls) / (es * cosh (ds / Ls) / Ls + Cbs * sinh (ds / Ls))) _ ds :=
    (((hasDerivAt_id' _).div_const Ls).sinh.const_mul Qs).div_const (es * cosh (ds / Ls) / Ls + Cbs * sinh (ds / Ls))
  rw [hder.deriv]
  field_simp

end PotentialInAThinFilmTransistor
